import Mathlib

/-!
# Depletion capacitance and squared photocurrent of a semiconductor electrode

An n-type semiconductor touches an electrolyte. Its donors are fully ionised, and the depletion layer is free of mobile charge and takes up the whole potential drop V, the electrode potential minus the flat-band potential. With the elementary charge el, the donor density Nd and the absolute permittivity ep of the semiconductor, the layer has the width W = √(2 * ep * V / (el * Nd)).

Light enters through the electrolyte side and is absorbed with the coefficient α. Every hole generated in the depletion layer or diffusing to its edge crosses into the electrolyte. The photocurrent density, divided by el times the entering photon flux, is then 1 - B * exp(-a * √V) (Gärtner equation). Here a = α√(2 * ep / (el * Nd)), so that a * √V = αW, and B = 1/(1 + αL) with the hole diffusion length L.
-/

open Real

namespace DepletionCapacitanceAndSquaredPhotocurrentOf

/-- The derivative of the depletion charge per area, el * Nd * W, with respect to the potential drop V is the permittivity divided by the depletion width W. -/
theorem deriv_depletion_charge_eq_permittivity_div_width (el ep Nd V : ℝ) (hel : 0 < el) (hep : 0 < ep) (hNd : 0 < Nd) (hV : 0 < V) :
    deriv (fun V ↦ el * Nd * √(2 * ep * V / (el * Nd))) V = ep / √(2 * ep * V / (el * Nd)) := by
  have hder : HasDerivAt (fun V ↦ el * Nd * √(2 * ep * V / (el * Nd))) _ V :=
    ((((hasDerivAt_id' _).const_mul (2 * ep)).div_const (el * Nd)).sqrt (by positivity)).const_mul (el * Nd)
  rw [hder.deriv]
  field_simp

/-- The derivative of the squared normalised Gärtner photocurrent with respect to the potential drop V is a * B * exp(-a * √V) times the normalised photocurrent, divided by √V. -/
theorem deriv_sq_gaertner_photocurrent (a V B : ℝ) (ha : 0 < a) (hV : 0 < V) (hB : 0 < B) :
    deriv (fun V ↦ (1 - B * exp ((-a) * √V)) ^ 2) V = a * B * exp ((-a) * √V) * (1 - B * exp ((-a) * √V)) / √V := by
  have hder : HasDerivAt (fun V ↦ (1 - B * exp ((-a) * √V)) ^ 2) _ V :=
    (((((hasDerivAt_id' _).sqrt (by positivity)).const_mul (-a)).exp.const_mul B).const_sub 1).fun_pow 2
  rw [hder.deriv]
  ring

end DepletionCapacitanceAndSquaredPhotocurrentOf
